import Mathlib

/-!
# Leakage current of a memory array under reverse body bias

An idle memory array is held at fixed supply voltage, temperature and stored data. B is the magnitude of the reverse body bias. The subthreshold current is modelled as Is·exp(−aB) and the tunnelling current through the drain junctions as Ij·exp(cB), both counted as positive; the total leakage current is their sum. Is and Ij are the two currents at B = 0. The rate a equals k·ln 10/S, where k is the threshold voltage increase per volt of reverse bias and S is the subthreshold swing; c is the exponential growth rate of the junction current with B. The total is smallest at a bias B*, and d is the bias measured from there, B − B*. The total divided by its value at B* is then (c·exp(−ad) + a·exp(cd))/(a + c).
-/

open Real

namespace LeakageCurrentOfAMemoryArray

/-- The derivative of the total leakage current with respect to the reverse body bias B is −a times the subthreshold current plus c times the junction current, for B > 0. -/
theorem deriv_total_leakage_wrt_body_bias (a c Is Ij B : ℝ) (ha : 0 < a) (hc : 0 < c) (hIs : 0 < Is) (hIj : 0 < Ij) (hB : 0 < B) :
    deriv (fun B ↦ Is * exp ((-a) * B) + Ij * exp (c * B)) B = (-a) * Is * exp ((-a) * B) + c * Ij * exp (c * B) := by
  have hder : HasDerivAt (fun B ↦ Is * exp ((-a) * B) + Ij * exp (c * B)) _ B :=
    (((hasDerivAt_id' _).const_mul (-a)).exp.const_mul Is).fun_add (((hasDerivAt_id' _).const_mul c).exp.const_mul Ij)
  rw [hder.deriv]
  ring

/-- For a bias above B* by d > 0, the derivative with respect to d of the total leakage relative to its minimum is ac/(a + c) times the difference exp(cd) − exp(−ad). -/
theorem deriv_relative_leakage_wrt_bias_offset (a c d : ℝ) (ha : 0 < a) (hc : 0 < c) (hd : 0 < d) :
    deriv (fun d ↦ (c * exp ((-a) * d) + a * exp (c * d)) / (a + c)) d = a * c / (a + c) * (exp (c * d) - exp ((-a) * d)) := by
  have hder : HasDerivAt (fun d ↦ (c * exp ((-a) * d) + a * exp (c * d)) / (a + c)) _ d :=
    ((((hasDerivAt_id' _).const_mul (-a)).exp.const_mul c).fun_add (((hasDerivAt_id' _).const_mul c).exp.const_mul a)).div_const (a + c)
  rw [hder.deriv]
  ring

/-- At zero body bias, the derivative of the total leakage current with respect to B is c·Ij − a·Is. -/
theorem deriv_total_leakage_at_zero_bias (a c Is Ij : ℝ) (ha : 0 < a) (hc : 0 < c) (hIs : 0 < Is) (hIj : 0 < Ij) :
    deriv (fun B ↦ Is * exp ((-a) * B) + Ij * exp (c * B)) 0 = c * Ij - a * Is := by
  have hder : HasDerivAt (fun B ↦ Is * exp ((-a) * B) + Ij * exp (c * B)) _ 0 :=
    (((hasDerivAt_id' _).const_mul (-a)).exp.const_mul Is).fun_add (((hasDerivAt_id' _).const_mul c).exp.const_mul Ij)
  rw [hder.deriv]
  simp
  ring

end LeakageCurrentOfAMemoryArray
